import Mathlib

/-!
# Diffusion current to a cylinder after a potential step

A reactant diffuses with constant coefficient D, without convection, migration or reaction in solution, to an infinitely long cylinder of radius a. Its concentration c, initially c*, is held at zero on the surface. The reduced radius is x = r/a and the reduced time is tau = Dt/a². The depletion φ = 1 − c/c* has the Weber transform φ̂, with kernel J₀(u)Y₀(ux) − Y₀(u)J₀(ux), weight x and transform variable u > 0.

At long times the reduced flux ja/(Dc*), where j is the flux density towards the cylinder, is approximated by the integral of G·exp(−v) over v = tau·u² > 0. For ln v < L, G = (2/π)·arctan(π/(L − ln v)), where L = ln(4·tau) − 2γ and γ is Euler's constant. With z = 1/L and b = ln v, this reads G = (2/π)·arctan(πz/(1 − bz)).
-/

open Real

namespace DiffusionCurrentToACylinderAfter

/-- For u > 0 and tau > 0, the function φ̂ = 2(1 − exp(−tau·u²))/(πu²) satisfies the Weber-transformed diffusion equation dφ̂/dtau = 2/π − u²φ̂. -/
theorem weber_mode_solves_transformed_diffusion_equation (u tau : ℝ) (hu : 0 < u) (htau : 0 < tau) :
    deriv (fun tau ↦ 2 * (1 - exp ((-tau) * u ^ 2)) / (π * u ^ 2)) tau = 2 / π - u ^ 2 * 2 * (1 - exp ((-tau) * u ^ 2)) / (π * u ^ 2) := by
  have hder : HasDerivAt (fun tau ↦ 2 * (1 - exp ((-tau) * u ^ 2)) / (π * u ^ 2)) _ tau :=
    ((((hasDerivAt_id' _).fun_neg.mul_const (u ^ 2)).exp.const_sub 1).const_mul 2).div_const (π * u ^ 2)
  rw [hder.deriv]
  field_simp
  ring

/-- The factor G = (2/π)·arctan(πz/(1 − bz)) in the long-time flux integral has derivative 2 with respect to z at z = 0, for any b. That is, the coefficient of 1/L in G at fixed v is 2. -/
theorem long_time_flux_integrand_factor_has_slope_two (b : ℝ) (hne : 1 - b * 0 ≠ 0) :
    deriv (fun z ↦ 2 / π * arctan (π * z / (1 - b * z))) 0 = 2 := by
  have hder : HasDerivAt (fun z ↦ 2 / π * arctan (π * z / (1 - b * z))) _ 0 :=
    (((hasDerivAt_id' _).const_mul π).fun_div (((hasDerivAt_id' _).const_mul b).const_sub 1) (by positivity)).arctan.const_mul (2 / π)
  rw [hder.deriv]
  field_simp
  ring

end DiffusionCurrentToACylinderAfter
